import Mathlib

/-!
# Two-electron ion in a basis of two 1s exponentials: natural occupation and kinetic coefficient

A nonrelativistic two-electron ion with a fixed nucleus is described, in atomic units, by two normalised 1s exponentials a and b with exponents ζ(1 ± √y), where ζ is their mean and 0 < y < 1. Sv is their overlap, Sv = (1 − y)^(3/2), so Sv² = (1 − y)³. The singlet trial function (ab + ba)/√[2(1 + Sv²)] equals c₊φ₊φ₊ + c₋φ₋φ₋, with natural orbitals φ± = (a ± b)/√[2(1 ± Sv)] and coefficients c± = ±(1 ± Sv)/√[2(1 + Sv²)]. The occupations of these orbitals are n± = 2c±². The singlet's kinetic energy is Aζ², where A = [1 + y + (1 − y)Sv²]/(1 + Sv²). The expressions for c± and A are taken as premises.
-/

open Real

namespace TwoElectronIonInABasis

/-- For positive overlap Sv, the occupation of the natural orbital φ₋, twice the square of −c₋ = (1 − Sv)/√[2(1 + Sv²)], equals 1 − 2Sv/(1 + Sv²). -/
theorem antisymmetric_orbital_occupation_from_overlap (Sv : ℝ) (hSv : 0 < Sv) :
    2 * ((1 - Sv) / √(2 * (1 + Sv ^ 2))) ^ 2 = 1 - 2 * Sv / (1 + Sv ^ 2) := by
  field_simp
  rw [Real.sq_sqrt (by positivity)]
  ring

/-- For y > 0 and 1 + (1 − y)³ ≠ 0, the singlet's kinetic energy coefficient A satisfies A − 1 = y[1 − (1 − y)³]/[1 + (1 − y)³], where (1 − y)³ is the squared overlap. -/
theorem kinetic_coefficient_minus_one (y A : ℝ) (hy : 0 < y) (hne : 1 + (1 - y) ^ 3 ≠ 0)
    (eA : A = (1 + y + (1 - y) * (1 - y) ^ 3) / (1 + (1 - y) ^ 3)) :
    A - 1 = y * (1 - (1 - y) ^ 3) / (1 + (1 - y) ^ 3) := by
  subst eA
  field_simp
  ring

end TwoElectronIonInABasis
